import Mathlib

/-!
# Interstitial injection during dry oxidation of (100) and (111) silicon

Silicon wafers (100) and (111) oxidise in dry O₂. Oxidant, at outer-surface concentration cs, diffuses steadily (diffusivity Do) through oxide of thickness xs, holding Nn SiO₂ units per volume, and reacts at the interface with velocity rs. The Deal–Grove constants are bs = 2·Do·cs/Nn, common to both wafers, and A = 2·Do/rs, written a1 for (100) and a2 for (111). Each SiO₂ unit formed injects th self-interstitials, giving source flux gs. The interface removes their excess over the common equilibrium concentration with velocity ks on (100) and k2 on (111); rh = ks/k2. In the two-site model, removal balances injection, and R is the (111)-to-(100) excess ratio at equal xs. Extensions add steady interstitial diffusion (diffusivity Di, depth zz, wafer thickness Ls, back face at equilibrium), a leak to the interior with velocity qs, or a storage layer of depth hh.
-/

open Real

namespace InterstitialInjectionDuringDryOxidationOf

/-- With the interface oxidant concentration c = Do·cs/(Do + rs·xs) and one O₂ molecule consumed per SiO₂ unit, the growth rate rs·c/Nn equals B/(A + 2·xs), where A = 2·Do/rs and B = 2·Do·cs/Nn. -/
theorem growth_rate_has_deal_grove_form (xs Do cs rs Nn : ℝ) (hxs : 0 < xs) (hDo : 0 < Do) (hcs : 0 < cs) (hrs : 0 < rs)
    (hNn : 0 < Nn) :
    rs * (Do * cs / (Do + rs * xs)) / Nn = 2 * Do * cs / Nn / (2 * Do / rs + 2 * xs) := by
  field_simp

/-- At equal oxide thickness, the two-site interstitial excess on (111) divided by that on (100) equals the recombination ratio ks/k2 times the growth-rate ratio (a1 + 2·xs)/(a2 + 2·xs). The common factor th·Nn·bs cancels. -/
theorem excess_ratio_eq_recombination_ratio_times_growth_rate_ratio (xs th ks k2 Nn a1 a2 bs : ℝ) (hxs : 0 < xs) (hth : 0 < th) (hks : 0 < ks) (hk2 : 0 < k2)
    (hNn : 0 < Nn) (ha1 : 0 < a1) (ha2 : 0 < a2) (hbs : 0 < bs) :
    th * Nn * bs / (k2 * (a2 + 2 * xs)) / (th * Nn * bs / (ks * (a1 + 2 * xs))) = ks / k2 * (a1 + 2 * xs) / (a2 + 2 * xs) := by
  field_simp

/-- The difference between the excess ratio R = rh·(a1 + 2·xs)/(a2 + 2·xs) and rh equals its zero-thickness value, rh·a1/a2 − rh, times a2/(a2 + 2·xs). -/
theorem excess_ratio_minus_recombination_ratio (xs a1 a2 rh : ℝ) (hxs : 0 < xs) (ha1 : 0 < a1) (ha2 : 0 < a2) (hrh : 0 < rh) :
    rh * (a1 + 2 * xs) / (a2 + 2 * xs) - rh = (rh * a1 / a2 - rh) * a2 / (a2 + 2 * xs) := by
  field_simp
  ring

/-- The derivative of the excess ratio R with respect to the oxide thickness xs is −2·rh·(a1 − a2)/(a2 + 2·xs)². -/
theorem excess_ratio_derivative_in_thickness (xs a1 a2 rh : ℝ) (hxs : 0 < xs) (ha1 : 0 < a1) (ha2 : 0 < a2) (hrh : 0 < rh) :
    deriv (fun xs ↦ rh * (a1 + 2 * xs) / (a2 + 2 * xs)) xs = (-2) * rh * (a1 - a2) / (a2 + 2 * xs) ^ 2 := by
  have hder : HasDerivAt (fun xs ↦ rh * (a1 + 2 * xs) / (a2 + 2 * xs)) _ xs :=
    ((((hasDerivAt_id' _).const_mul 2).const_add a1).const_mul rh).fun_div (((hasDerivAt_id' _).const_mul 2).const_add a2) (by positivity)
  rw [hder.deriv]
  ring

/-- For rh ≠ 1, the value x = (rh·a1 − a2)/(2·(1 − rh)), whatever its sign, satisfies rh·(a1 + 2x) = a2 + 2x, the condition for equal excesses on the two wafers. -/
theorem crossover_value_solves_equal_excess_condition (a1 a2 rh : ℝ) (ha1 : 0 < a1) (ha2 : 0 < a2) (hrh : 0 < rh) (hne : 2 * (1 - rh) ≠ 0) :
    rh * (a1 + 2 * ((rh * a1 - a2) / (2 * (1 - rh)))) = a2 + 2 * ((rh * a1 - a2) / (2 * (1 - rh))) := by
  grind

/-- For the linear excess profile u = gs/(ks + Di/Ls)·(1 − zz/Ls), which vanishes at the back face, the interface removal ks·u(0) and the diffusive flux −Di·du/dzz add up to the source flux gs. -/
theorem linear_profile_satisfies_interface_balance (ks zz Ls Di gs : ℝ) (hks : 0 < ks) (hzz : 0 < zz) (hLs : 0 < Ls) (hDi : 0 < Di)
    (hgs : 0 < gs) :
    ks * gs / (ks + Di / Ls) - Di * deriv (fun zz ↦ gs / (ks + Di / Ls) * (1 - zz / Ls)) zz = gs := by
  have hder : HasDerivAt (fun zz ↦ gs / (ks + Di / Ls) * (1 - zz / Ls)) _ zz :=
    (((hasDerivAt_id' _).div_const Ls).const_sub 1).const_mul (gs / (ks + Di / Ls))
  rw [hder.deriv]
  field_simp
  ring

/-- For the linear excess profile that vanishes at the back face, the diffusive flux into the wafer is the fraction q/(ks + q) of the source flux, where q = Di/Ls. -/
theorem linear_profile_fraction_entering_interior (ks zz Ls Di gs : ℝ) (hks : 0 < ks) (hzz : 0 < zz) (hLs : 0 < Ls) (hDi : 0 < Di)
    (hgs : 0 < gs) :
    (-Di) * deriv (fun zz ↦ gs / (ks + Di / Ls) * (1 - zz / Ls)) zz / gs = Di / Ls / (ks + Di / Ls) := by
  have hder : HasDerivAt (fun zz ↦ gs / (ks + Di / Ls) * (1 - zz / Ls)) _ zz :=
    (((hasDerivAt_id' _).div_const Ls).const_sub 1).const_mul (gs / (ks + Di / Ls))
  rw [hder.deriv]
  field_simp

/-- For a storage layer with loss velocity ks, let s² = (a1 + 2·xs)²·ks/(4·hh·bs), and let s₀² be its value at zero oxide thickness. Then s² − s₀² = ks·t/hh, where t = (xs² + a1·xs)/bs is the Deal–Grove growth time. -/
theorem storage_exponent_eq_growth_time_over_filling_time (xs ks a1 bs hh : ℝ) (hxs : 0 < xs) (hks : 0 < ks) (ha1 : 0 < a1) (hbs : 0 < bs)
    (hhh : 0 < hh) :
    ((a1 + 2 * xs) ^ 2 - a1 ^ 2) * ks / (4 * hh * bs) = ks * ((xs ^ 2 + a1 * xs) / bs) / hh := by
  ring

/-- With a leak velocity qs common to both wafers, the ratio of total loss velocities (ks + qs)/(k2 + qs) equals the recombination ratio ks/k2 plus qs·(1 − ks/k2)/(k2 + qs). -/
theorem leak_shifts_loss_velocity_ratio (ks k2 qs : ℝ) (hks : 0 < ks) (hk2 : 0 < k2) (hqs : 0 < qs) :
    (ks + qs) / (k2 + qs) = ks / k2 + qs * (1 - ks / k2) / (k2 + qs) := by
  field_simp
  ring

end InterstitialInjectionDuringDryOxidationOf
